import Mathlib

/-!
# Quartic force constants of a linear symmetric triatomic molecule: the right and the wrong count of chain-rule terms

A linear symmetric molecule (BeH₂, say) has end masses mend, central mass mcen and bond length Rs. The mass-weighted normal coordinate q1 moves each end atom outward by aa·q1; q2 and q3 shift both, relative to the central atom, by bb·q2 across and bb·q3 along the axis; aa² = 1/(2·mend), bb² = 1/(2·mend) + 1/mcen. Each bond extension S costs Ks·S²/2 + Kp·S³/6 plus a quartic term; the angular departure θ from linearity costs kap·Rs²·θ²/2.

Ls and Lt denote equilibrium derivatives of S (for the bond q3 lengthens) and θ, with digits naming the coordinates: Lt12 = ∂²θ/∂q1∂q2. Their values are premises in the chain-rule sums. Likewise f2222, f1122 and f2233 are fourth derivatives of the potential. The fourth-order chain rule contains three pair–pair terms (products of two second derivatives of S or θ); f2222w and f1122w result from wrongly counting six.
-/

open Real

namespace QuarticForceConstantsOfALinear

/-- When both end atoms shift relative to the central atom with the centre of mass fixed, the sum of mass times squared displacement, per unit squared relative shift, is the reciprocal of 1/(2·mend) + 1/mcen. -/
theorem reduced_mass_of_ends_against_centre (mend mcen : ℝ) (hmend : 0 < mend) (hmcen : 0 < mcen) :
    (2 * mend * (mcen / (mcen + 2 * mend)) ^ 2 + mcen * (2 * mend / (mcen + 2 * mend)) ^ 2) * (1 / (2 * mend) + 1 / mcen) = 1 := by
  field_simp

/-- At the equilibrium geometry, the derivative of the departure from linearity with respect to the bending coordinate q2 is Lt2 = 2·bb/Rs. -/
theorem angle_derivative_along_bend (aa bb Rs Lt2 : ℝ) (haa : 0 < aa) (hbb : 0 < bb) (hRs : 0 < Rs)
    (hne : Rs + aa * 0 + bb * 0 ≠ 0) (hne1 : Rs + aa * 0 - bb * 0 ≠ 0)
    (eLt2 : Lt2 = 2 * bb / Rs) :
    deriv (fun q2 ↦ arctan (bb * q2 / (Rs + aa * 0 + bb * 0)) + arctan (bb * q2 / (Rs + aa * 0 - bb * 0))) 0 = Lt2 := by
  subst eLt2
  have hder : HasDerivAt (fun q2 ↦ arctan (bb * q2 / (Rs + aa * 0 + bb * 0)) + arctan (bb * q2 / (Rs + aa * 0 - bb * 0))) _ 0 :=
    (((hasDerivAt_id' _).const_mul bb).div_const (Rs + aa * 0 + bb * 0)).arctan.fun_add (((hasDerivAt_id' _).const_mul bb).div_const (Rs + aa * 0 - bb * 0)).arctan
  rw [hder.deriv]
  ring

/-- With the wrong count of six pair–pair terms, the sum for the pure bending quartic constant equals f2222w = bb⁴·(12·Ks − 32·kap)/Rs². -/
theorem miscounted_pure_bend_quartic_constant (bb Rs Ks kap Ls22 Lt2 Lt222 f2222w : ℝ) (hbb : 0 < bb) (hRs : 0 < Rs) (hKs : 0 < Ks)
    (hkap : 0 < kap) (eLs22 : Ls22 = bb ^ 2 / Rs) (eLt2 : Lt2 = 2 * bb / Rs)
    (eLt222 : Lt222 = (-4) * bb ^ 3 / Rs ^ 3)
    (ef2222w : f2222w = bb ^ 4 * (12 * Ks - 32 * kap) / Rs ^ 2) :
    6 * 2 * Ks * Ls22 ^ 2 + 4 * kap * Rs ^ 2 * Lt222 * Lt2 = f2222w := by
  subst ef2222w eLt222 eLt2 eLs22
  field_simp
  ring

/-- With the wrong count, which gives four pair–pair terms in Lt12², the sum for the quartic constant coupling symmetric stretch and bend equals f1122w = aa²·bb²·(2·Rs·Kp − 4·Ks + 32·kap)/Rs². -/
theorem miscounted_symmetric_stretch_bend_quartic_constant (Kp aa bb Rs Ks kap Ls122 Ls22 Lt112 Lt12 Lt2 f1122w : ℝ) (haa : 0 < aa) (hbb : 0 < bb)
    (hRs : 0 < Rs) (hKs : 0 < Ks) (hkap : 0 < kap) (eLs122 : Ls122 = (-aa) * bb ^ 2 / Rs ^ 2)
    (eLs22 : Ls22 = bb ^ 2 / Rs) (eLt112 : Lt112 = 4 * aa ^ 2 * bb / Rs ^ 3)
    (eLt12 : Lt12 = (-2) * aa * bb / Rs ^ 2) (eLt2 : Lt2 = 2 * bb / Rs)
    (ef1122w : f1122w = aa ^ 2 * bb ^ 2 * (2 * Rs * Kp - 4 * Ks + 32 * kap) / Rs ^ 2) :
    2 * Kp * Ls22 * aa ^ 2 + 4 * kap * Rs ^ 2 * Lt12 ^ 2 + 2 * 2 * Ks * Ls122 * aa + 2 * kap * Rs ^ 2 * Lt112 * Lt2 = f1122w := by
  subst ef1122w eLt2 eLt12 eLt112 eLs22 eLs122
  field_simp
  ring

/-- With the correct count of three pair–pair terms, the chain-rule sum for the pure bending quartic constant equals f2222 = bb⁴·(6·Ks − 32·kap)/Rs². -/
theorem pure_bend_quartic_constant (bb Rs Ks kap Ls22 Lt2 Lt222 f2222 : ℝ) (hbb : 0 < bb) (hRs : 0 < Rs) (hKs : 0 < Ks)
    (hkap : 0 < kap) (eLs22 : Ls22 = bb ^ 2 / Rs) (eLt2 : Lt2 = 2 * bb / Rs)
    (eLt222 : Lt222 = (-4) * bb ^ 3 / Rs ^ 3)
    (ef2222 : f2222 = bb ^ 4 * (6 * Ks - 32 * kap) / Rs ^ 2) :
    3 * 2 * Ks * Ls22 ^ 2 + 4 * kap * Rs ^ 2 * Lt222 * Lt2 = f2222 := by
  subst ef2222 eLt222 eLt2 eLs22
  field_simp
  ring

/-- With the correct count, which gives two pair–pair terms in Lt12², the chain-rule sum for the quartic constant coupling symmetric stretch and bend equals f1122 = aa²·bb²·(2·Rs·Kp − 4·Ks + 24·kap)/Rs². -/
theorem symmetric_stretch_bend_quartic_constant (Kp aa bb Rs Ks kap Ls122 Ls22 Lt112 Lt12 Lt2 f1122 : ℝ) (haa : 0 < aa) (hbb : 0 < bb)
    (hRs : 0 < Rs) (hKs : 0 < Ks) (hkap : 0 < kap) (eLs122 : Ls122 = (-aa) * bb ^ 2 / Rs ^ 2)
    (eLs22 : Ls22 = bb ^ 2 / Rs) (eLt112 : Lt112 = 4 * aa ^ 2 * bb / Rs ^ 3)
    (eLt12 : Lt12 = (-2) * aa * bb / Rs ^ 2) (eLt2 : Lt2 = 2 * bb / Rs)
    (ef1122 : f1122 = aa ^ 2 * bb ^ 2 * (2 * Rs * Kp - 4 * Ks + 24 * kap) / Rs ^ 2) :
    2 * Kp * Ls22 * aa ^ 2 + 2 * kap * Rs ^ 2 * Lt12 ^ 2 + 2 * 2 * Ks * Ls122 * aa + 2 * kap * Rs ^ 2 * Lt112 * Lt2 = f1122 := by
  subst ef1122 eLt2 eLt12 eLt112 eLs22 eLs122
  field_simp
  ring

/-- The chain-rule sum for the quartic constant coupling bend and antisymmetric stretch equals f2233 = bb⁴·(2·Rs·Kp − 4·Ks + 16·kap)/Rs². -/
theorem bend_antisymmetric_stretch_quartic_constant (Kp bb Rs Ks kap Ls22 Ls223 Lt2 Lt233 f2233 : ℝ) (hbb : 0 < bb) (hRs : 0 < Rs)
    (hKs : 0 < Ks) (hkap : 0 < kap) (eLs22 : Ls22 = bb ^ 2 / Rs)
    (eLs223 : Ls223 = (-bb ^ 3) / Rs ^ 2) (eLt2 : Lt2 = 2 * bb / Rs)
    (eLt233 : Lt233 = 4 * bb ^ 3 / Rs ^ 3)
    (ef2233 : f2233 = bb ^ 4 * (2 * Rs * Kp - 4 * Ks + 16 * kap) / Rs ^ 2) :
    2 * Kp * Ls22 * bb ^ 2 + 2 * 2 * Ks * Ls223 * bb + 2 * kap * Rs ^ 2 * Lt233 * Lt2 = f2233 := by
  subst ef2233 eLt233 eLt2 eLs223 eLs22
  field_simp
  ring

/-- Using f2222w and f1122w in place of f2222 and f1122 adds Ks·bb⁴·q2⁴/(4·Rs²) + 2·kap·aa²·bb²·q1²·q2²/Rs² to the quartic potential. -/
theorem excess_quartic_potential_from_miscount (q1 q2 Kp aa bb Rs Ks kap f1122 f1122w f2222 f2222w : ℝ) (haa : 0 < aa) (hbb : 0 < bb)
    (hRs : 0 < Rs) (hKs : 0 < Ks) (hkap : 0 < kap)
    (ef1122 : f1122 = aa ^ 2 * bb ^ 2 * (2 * Rs * Kp - 4 * Ks + 24 * kap) / Rs ^ 2)
    (ef1122w : f1122w = aa ^ 2 * bb ^ 2 * (2 * Rs * Kp - 4 * Ks + 32 * kap) / Rs ^ 2)
    (ef2222 : f2222 = bb ^ 4 * (6 * Ks - 32 * kap) / Rs ^ 2)
    (ef2222w : f2222w = bb ^ 4 * (12 * Ks - 32 * kap) / Rs ^ 2) :
    (f2222w - f2222) * q2 ^ 4 / 24 + (f1122w - f1122) * q1 ^ 2 * q2 ^ 2 / 4 = Ks * bb ^ 4 * q2 ^ 4 / (4 * Rs ^ 2) + 2 * kap * aa ^ 2 * bb ^ 2 * q1 ^ 2 * q2 ^ 2 / Rs ^ 2 := by
  subst ef2222w ef2222 ef1122w ef1122
  ring

end QuarticForceConstantsOfALinear
